import Mathlib

/-!
# N-atom loss at a single adsorption site on a model wall

Nitrogen atoms strike a model wall with flux f and site density z. Each site holds at most one atom and is struck at mean rate k = f/z, by arrivals independent of each other and of its state. An atom sticks to an empty site with probability s. At a filled site it picks up the adsorbed atom with probability r, leaving as N₂. An adsorbed atom desorbs with frequency d. All other arrivals are reflected.

The relaxation rate is lam = (s + r)k + d, and the steady filled fraction is th = sk/lam. For an initially empty site, pt = th(1 − exp(−lam·t)) is the probability of being filled at time t. The steady net loss of gas atoms per incident atom is gk = 2rsk/lam. The quantities s, r, k, d, f, z and t are positive.
-/

open Real

namespace NAtomLossAtASingle

/-- The filling probability pt = th(1 − exp(−lam·t)) has time derivative sk(1 − pt) − (rk + d)pt: filling by sticking minus emptying by pick-up and desorption. -/
theorem filling_probability_satisfies_rate_equation (s r k d t lam th pt : ℝ) (hs : 0 < s) (hr : 0 < r) (hk : 0 < k) (hd : 0 < d)
    (ht : 0 < t) (elam : lam = (s + r) * k + d) (eth : th = s * k / ((s + r) * k + d))
    (ept : pt = th * (1 - exp ((-lam) * t))) :
    deriv (fun t ↦ s * k / ((s + r) * k + d) * (1 - exp ((-((s + r) * k + d)) * t))) t = s * k * (1 - pt) - (r * k + d) * pt := by
  subst ept eth elam
  have hder : HasDerivAt (fun t ↦ s * k / ((s + r) * k + d) * (1 - exp ((-((s + r) * k + d)) * t))) _ t :=
    (((hasDerivAt_id' _).const_mul (-((s + r) * k + d))).exp.const_sub 1).const_mul (s * k / ((s + r) * k + d))
  rw [hder.deriv]
  field_simp
  ring

/-- The net loss rate of gas atoms, sticking sk(1 − pt) plus pick-up rk·pt minus desorption d·pt, equals the recombination loss 2rk·pt plus the time derivative of pt. -/
theorem net_loss_rate_eq_recombination_plus_filling_rate (s r k d t lam th pt : ℝ) (hs : 0 < s) (hr : 0 < r) (hk : 0 < k) (hd : 0 < d)
    (ht : 0 < t) (elam : lam = (s + r) * k + d) (eth : th = s * k / ((s + r) * k + d))
    (ept : pt = th * (1 - exp ((-lam) * t))) :
    s * k * (1 - pt) + r * k * pt - d * pt = 2 * r * k * pt + deriv (fun t ↦ s * k / ((s + r) * k + d) * (1 - exp ((-((s + r) * k + d)) * t))) t := by
  subst ept eth elam
  have hder : HasDerivAt (fun t ↦ s * k / ((s + r) * k + d) * (1 - exp ((-((s + r) * k + d)) * t))) _ t :=
    (((hasDerivAt_id' _).const_mul (-((s + r) * k + d))).exp.const_sub 1).const_mul (s * k / ((s + r) * k + d))
  rw [hder.deriv]
  field_simp
  ring

/-- At the steady filled fraction th, sticking plus pick-up minus desorption per incident atom, s(1 − th) + r·th − d·th/k, equals gk = 2rsk/((s + r)k + d). -/
theorem steady_net_loss_per_incident_atom (s r k d gk th : ℝ) (hs : 0 < s) (hr : 0 < r) (hk : 0 < k) (hd : 0 < d)
    (egk : gk = 2 * r * s * k / ((s + r) * k + d)) (eth : th = s * k / ((s + r) * k + d)) :
    s * (1 - th) + r * th - d * th / k = gk := by
  subst eth egk
  field_simp
  ring

/-- With the arrival rate k = f/z, the steady loss per incident atom 2rsk/((s + r)k + d) equals 2rsf/((s + r)f + zd). -/
theorem steady_loss_in_terms_of_flux_and_site_density (s r d f z : ℝ) (hs : 0 < s) (hr : 0 < r) (hd : 0 < d) (hf : 0 < f) (hz : 0 < z) :
    2 * r * s * (f / z) / ((s + r) * (f / z) + d) = 2 * r * s * f / ((s + r) * f + z * d) := by
  field_simp

/-- For an initially empty site, the net loss of gas atoms per incident atom at time t is the sum of the recombination term gk(1 − exp(−lam·t)) and the filling term s·exp(−lam·t). -/
theorem transient_net_loss_per_incident_atom (s r k d t gk lam th pt : ℝ) (hs : 0 < s) (hr : 0 < r) (hk : 0 < k) (hd : 0 < d)
    (ht : 0 < t) (egk : gk = 2 * r * s * k / ((s + r) * k + d))
    (elam : lam = (s + r) * k + d) (eth : th = s * k / ((s + r) * k + d))
    (ept : pt = th * (1 - exp ((-lam) * t))) :
    (s * k * (1 - pt) + r * k * pt - d * pt) / k = gk * (1 - exp ((-lam) * t)) + s * exp ((-lam) * t) := by
  subst ept eth elam egk
  field_simp
  ring

end NAtomLossAtASingle
